import Mathlib

/-!
# Chloride depletion in niobium deposition: optimum and crossover pressures

Niobium grows from NbCl₅ in hydrogen and is etched by it: Nb + nu NbCl₅ → (1+nu) NbCl_z, with z chlorine atoms per product molecule. The postulated growth and etch rates are aa·P and bb·P², where P is the NbCl₅ partial pressure at the surface and aa, bb are positive constants. The dilute chloride diffuses through a stagnant, isothermal gas layer with flux gg·(bulk partial pressure − P). Here gg = D/(k_B·T·δ), for diffusion coefficient D, temperature T and layer thickness δ. In the steady state this flux equals the consumption aa·P + nu·bb·P². The scaled surface pressure is x = bb·P/aa, y is the bulk partial pressure scaled likewise, and e = aa/gg is the Damköhler number. The net rate in units of aa²/bb is x(1−x), with its optimum at x = 1/2 and its crossover from growth to etching at x = 1.
-/

open Real

namespace ChlorideDepletionInNiobiumDepositionOptimum

/-- The stoichiometric coefficient nu = z/(5 − z) satisfies the chlorine balance 5·nu = z(1 + nu) of the etch reaction. -/
theorem etch_coefficient_satisfies_chlorine_balance (z : ℝ) (hz : 0 < z) (hne : 5 - z ≠ 0) :
    5 * z / (5 - z) = z * (1 + z / (5 - z)) := by
  field_simp
  ring

/-- The net rate aa·P − bb·P² equals aa²/(4bb) minus bb times the squared deviation of the surface pressure from aa/(2bb). -/
theorem net_rate_completed_square (aa bb P : ℝ) (haa : 0 < aa) (hbb : 0 < bb) (hP : 0 < P) :
    aa * P - bb * P ^ 2 = aa ^ 2 / (4 * bb) - bb * (P - aa / (2 * bb)) ^ 2 := by
  field_simp
  ring

/-- The derivative of the net rate with respect to the surface pressure vanishes at P = aa/(2bb). -/
theorem net_rate_stationary_at_optimum_surface_pressure (aa bb : ℝ) (haa : 0 < aa) (hbb : 0 < bb) :
    deriv (fun P ↦ aa * P - bb * P ^ 2) (aa / (2 * bb)) = 0 := by
  have hder : HasDerivAt (fun P ↦ aa * P - bb * P ^ 2) _ (aa / (2 * bb)) :=
    ((hasDerivAt_id' _).const_mul aa).fun_sub (((hasDerivAt_id' _).fun_pow 2).const_mul bb)
  rw [hder.deriv]
  grind

/-- Growth and etching cancel at the surface pressure P = aa/bb. -/
theorem net_rate_zero_at_crossover_surface_pressure (aa bb : ℝ) (haa : 0 < aa) (hbb : 0 < bb) :
    aa * (aa / bb) - bb * (aa / bb) ^ 2 = 0 := by
  field_simp
  ring

/-- At the surface pressure P = x·aa/bb, the steady-state bulk pressure P + (aa·P + nu·bb·P²)/gg, scaled by bb/aa, equals x + (aa/gg)·x(1 + nu·x). -/
theorem scaled_bulk_pressure_from_chloride_balance (x nu aa bb gg : ℝ) (hx : 0 < x) (hnu : 0 < nu) (haa : 0 < aa) (hbb : 0 < bb)
    (hgg : 0 < gg) :
    (x * aa / bb + (aa * (x * aa / bb) + nu * bb * (x * aa / bb) ^ 2) / gg) * bb / aa = x + aa / gg * x * (1 + nu * x) := by
  field_simp

/-- The expression y(1 − y) − e·y(1 − 2y)(1 + nu·y), the scaled net rate to first order in e, is a cubic in y. Its linear, quadratic and cubic coefficients are 1 − e, −(1 + (nu − 2)e) and 2·nu·e. -/
theorem first_order_rate_in_powers_of_bulk_pressure (y e nu : ℝ) (hy : 0 < y) (he : 0 < e) (hnu : 0 < nu) :
    y * (1 - y) - e * y * (1 - 2 * y) * (1 + nu * y) = (1 - e) * y - (1 + (nu - 2) * e) * y ^ 2 + 2 * nu * e * y ^ 3 := by
  ring

/-- At the optimum x = 1/2, the scaled bulk pressure x + e·x(1 + nu·x) equals (1 + (1 + nu/2)e)/2. -/
theorem scaled_bulk_pressure_at_optimum (e nu : ℝ) (he : 0 < e) (hnu : 0 < nu) :
    1 / 2 + e * (1 / 2) * (1 + nu * (1 / 2)) = (1 + (1 + nu / 2) * e) / 2 := by
  ring

/-- At the crossover x = 1, the scaled bulk pressure x + e·x(1 + nu·x) equals 1 + (1 + nu)e. -/
theorem scaled_bulk_pressure_at_crossover (e nu : ℝ) (he : 0 < e) (hnu : 0 < nu) :
    1 + e * 1 * (1 + nu * 1) = 1 + (1 + nu) * e := by
  ring

/-- At the crossover surface pressure P = aa/bb, growth and etching together consume chloride at the rate (1 + nu)·aa²/bb. -/
theorem chloride_consumption_at_crossover (nu aa bb : ℝ) (hnu : 0 < nu) (haa : 0 < aa) (hbb : 0 < bb) :
    aa * (aa / bb) + nu * bb * (aa / bb) ^ 2 = (1 + nu) * aa ^ 2 / bb := by
  field_simp

/-- The ratio of the crossover to the optimum bulk pressure, 2(1 + (1 + nu)e)/(1 + (1 + nu/2)e), equals 2 + nu·e/(1 + (1 + nu/2)e). -/
theorem crossover_to_optimum_ratio_excess_over_two (e nu : ℝ) (he : 0 < e) (hnu : 0 < nu) :
    2 * (1 + (1 + nu) * e) / (1 + (1 + nu / 2) * e) = 2 + nu * e / (1 + (1 + nu / 2) * e) := by
  field_simp
  ring

/-- For e > 0, the derivative with respect to e of the ratio of the crossover to the optimum bulk pressure is nu/(1 + (1 + nu/2)e)². -/
theorem pressure_ratio_derivative_in_damkohler_number (e nu : ℝ) (he : 0 < e) (hnu : 0 < nu) :
    deriv (fun e ↦ 2 * (1 + (1 + nu) * e) / (1 + (1 + nu / 2) * e)) e = nu / (1 + (1 + nu / 2) * e) ^ 2 := by
  have hder : HasDerivAt (fun e ↦ 2 * (1 + (1 + nu) * e) / (1 + (1 + nu / 2) * e)) _ e :=
    ((((hasDerivAt_id' _).const_mul (1 + nu)).const_add 1).const_mul 2).fun_div (((hasDerivAt_id' _).const_mul (1 + nu / 2)).const_add 1) (by positivity)
  rw [hder.deriv]
  ring

/-- At e = 0, the derivative with respect to e of the ratio of the crossover to the optimum bulk pressure is nu. -/
theorem pressure_ratio_slope_at_zero_depletion (nu : ℝ) (hnu : 0 < nu) (hne : 1 + (1 + nu / 2) * 0 ≠ 0) :
    deriv (fun e ↦ 2 * (1 + (1 + nu) * e) / (1 + (1 + nu / 2) * e)) 0 = nu := by
  have hder : HasDerivAt (fun e ↦ 2 * (1 + (1 + nu) * e) / (1 + (1 + nu / 2) * e)) _ 0 :=
    ((((hasDerivAt_id' _).const_mul (1 + nu)).const_add 1).const_mul 2).fun_div (((hasDerivAt_id' _).const_mul (1 + nu / 2)).const_add 1) (by positivity)
  rw [hder.deriv]
  ring

end ChlorideDepletionInNiobiumDepositionOptimum
